import Mathlib

/-!
# Waveguide Bragg grating: off-resonant harmonics, group index and detuning

A silicon waveguide has a weak periodic step in its effective index n(z). The mode obeys ψ″ + k₀²n(z)²ψ = 0, with vacuum wave number k₀. To first order in the step, each Fourier harmonic of the index acts on the forward wave and drives another wave.

Kg is the grating wave number, 2π divided by the period; p is the Bragg order and j the number of a harmonic. lr is the vacuum Bragg wavelength and na the mean effective index there. At that wavelength the propagation constant is q = p·Kg/2 = 2π·na/lr, and k₀ = p·Kg/(2·na).

At vacuum wavelength ls the mean index is assumed linear, n̄(ls) = na − (nb − na)(ls − lr)/lr, where nb is the group index. The detuning is the mean propagation constant 2π·n̄(ls)/ls minus q. All variables in the theorems are positive reals.
-/

open Real

namespace WaveguideBraggGratingOffResonantHarmonics

/-- At the Bragg wavelength of order p, the factor 2k₀²·na/((q + j·Kg)² − q²) equals p²/(2j(j + p)·na) for j > 0. This factor is the amplitude of the wave driven by harmonic j, per unit forward amplitude and per unit Fourier coefficient of the index. -/
theorem off_resonant_harmonic_amplitude_factor (na Kg p j : ℝ) (hna : 0 < na) (hKg : 0 < Kg) (hp : 0 < p) (hj : 0 < j)
    (hne : (p * Kg / 2 + j * Kg) ^ 2 - (p * Kg / 2) ^ 2 ≠ 0) :
    2 * (p * Kg / (2 * na)) ^ 2 * na / ((p * Kg / 2 + j * Kg) ^ 2 - (p * Kg / 2) ^ 2) = p ^ 2 / (2 * j * (j + p) * na) := by
  grind

/-- For the linear mean index, the group index n̄ − ls·dn̄/d(ls) equals nb at every wavelength ls. -/
theorem group_index_constant_for_linear_dispersion (na nb ls lr : ℝ) (hna : 0 < na) (hnb : 0 < nb) (hls : 0 < ls) (hlr : 0 < lr) :
    na - (nb - na) * (ls - lr) / lr - ls * deriv (fun ls ↦ na - (nb - na) * (ls - lr) / lr) ls = nb := by
  have hder : HasDerivAt (fun ls ↦ na - (nb - na) * (ls - lr) / lr) _ ls :=
    ((((hasDerivAt_id' _).sub_const lr).const_mul (nb - na)).div_const lr).const_sub na
  rw [hder.deriv]
  field_simp
  ring

/-- For the linear mean index, the detuning 2π·n̄(ls)/ls − 2π·na/lr equals exactly 2π·nb·(1/ls − 1/lr). -/
theorem detuning_in_terms_of_group_index (na nb ls lr : ℝ) (hna : 0 < na) (hnb : 0 < nb) (hls : 0 < ls) (hlr : 0 < lr) :
    2 * π * (na - (nb - na) * (ls - lr) / lr) / ls - 2 * π * na / lr = 2 * π * nb * (1 / ls - 1 / lr) := by
  field_simp
  ring

end WaveguideBraggGratingOffResonantHarmonics
